import Mathlib

/-!
# Surface depletion of a polarisation-doped graded layer: capacitance and inferred parameters

A linearly graded AlGaN layer (thickness Ls, permittivity es) on field-free GaN carries uniform positive polarisation charge, sg per area. In the depletion approximation, electrons form a slab and a sheet at the base. A gate (area As, reverse bias Us) depletes the top width ws; the slab disappears at bias ULs. With q the elementary charge, q·ph is the surface barrier and q·Ds the composition-induced rise of the conduction-band edge. Areal electron charge means q times electrons per area; its model expressions are premises. Capacitance C is −As times its bias derivative.

From the line 1/C² = asy + bsy·Us and the zero-bias areal electron charge nq, one infers phi_i, sgi and Dsy for ph, sg and Ds, and Lci for the critical thickness below which no slab remains at zero bias. T1s, T2s, T3s are the terms of Dsy, T2s being subtracted.
-/

open Real

namespace SurfaceDepletionOfAPolarisationDoped

/-- At the bias ULs = sg·Ls/(2·es) − ph, the areal electron charge of the fully depleted grade, sg/2 − es·(ph + ULs − Ds)/Ls, equals es·Ds/Ls, the value for the base sheet while the slab exists. -/
theorem base_sheet_charge_at_slab_removal_bias (Ls es sg ph Ds ULs : ℝ) (hLs : 0 < Ls) (hes : 0 < es) (hsg : 0 < sg) (hph : 0 < ph)
    (hDs : 0 < Ds) (eULs : ULs = sg * Ls / (2 * es) - ph) :
    sg / 2 - es * (ph + ULs - Ds) / Ls = es * Ds / Ls := by
  subst eULs
  field_simp
  ring

/-- The expression for the areal electron charge of the base sheet in the fully depleted grade vanishes at the bias ULs + Ds. The equation is written with sg added to both sides. -/
theorem base_sheet_charge_vanishes_at_removal_bias_plus_band_edge_rise (Ls es sg ph Ds ULs : ℝ) (hLs : 0 < Ls) (hes : 0 < es) (hsg : 0 < sg) (hph : 0 < ph)
    (hDs : 0 < Ds) (eULs : ULs = sg * Ls / (2 * es) - ph) :
    sg / 2 - es * (ph + (ULs + Ds) - Ds) / Ls + sg = sg := by
  subst eULs
  field_simp
  ring

/-- At zero bias, the expression for the areal electron charge of the base sheet in the fully depleted grade vanishes when the thickness is set to 2·es·(ph − Ds)/sg, assumed nonzero. The equation is written with sg added to both sides. -/
theorem zero_bias_base_sheet_charge_vanishes_at_limiting_thickness (es sg ph Ds : ℝ) (hes : 0 < es) (hsg : 0 < sg) (hph : 0 < ph) (hDs : 0 < Ds)
    (hne : 2 * es * (ph - Ds) / sg ≠ 0) :
    sg / 2 - es * (ph + 0 - Ds) / (2 * es * (ph - Ds) / sg) + sg = sg := by
  grind

/-- The derivative of the depletion width ws = √(2·es·(ph + Us)·Ls/sg) with respect to the reverse bias Us is es·Ls/(sg·ws). -/
theorem depletion_width_bias_derivative (Ls es sg ph Us ws : ℝ) (hLs : 0 < Ls) (hes : 0 < es) (hsg : 0 < sg) (hph : 0 < ph)
    (hUs : 0 < Us) (ews : ws = √(2 * es * (ph + Us) * Ls / sg)) :
    deriv (fun Us ↦ √(2 * es * (ph + Us) * Ls / sg)) Us = es * Ls / (sg * ws) := by
  subst ews
  have hder : HasDerivAt (fun Us ↦ √(2 * es * (ph + Us) * Ls / sg)) _ Us :=
    (((((hasDerivAt_id' _).const_add ph).const_mul (2 * es)).mul_const Ls).div_const sg).sqrt (by positivity)
  rw [hder.deriv]
  ring

/-- For the areal electron charge of slab and base sheet together, sg·(1 − ws/Ls) + es·Ds/Ls with the bias-dependent depletion width ws, the capacitance is es·As/ws. -/
theorem capacitance_with_slab_eq_permittivity_mul_area_div_depletion_width (Ls es sg ph Us Ds As ws : ℝ) (hLs : 0 < Ls) (hes : 0 < es) (hsg : 0 < sg) (hph : 0 < ph)
    (hUs : 0 < Us) (hDs : 0 < Ds) (hAs : 0 < As) (ews : ws = √(2 * es * (ph + Us) * Ls / sg)) :
    (-As) * deriv (fun Us ↦ sg * (1 - √(2 * es * (ph + Us) * Ls / sg) / Ls) + es * Ds / Ls) Us = es * As / ws := by
  subst ews
  have hder : HasDerivAt (fun Us ↦ sg * (1 - √(2 * es * (ph + Us) * Ls / sg) / Ls) + es * Ds / Ls) _ Us :=
    (((((((((hasDerivAt_id' _).const_add ph).const_mul (2 * es)).mul_const Ls).div_const sg).sqrt (by positivity)).div_const Ls).const_sub 1).const_mul sg).add_const (es * Ds / Ls)
  rw [hder.deriv]
  field_simp

/-- For the areal electron charge of the base sheet alone, sg/2 − es·(ph + Us − Ds)/Ls, the capacitance has the bias-independent value es·As/Ls. -/
theorem plateau_capacitance_eq_permittivity_mul_area_div_thickness (Ls es sg ph Us Ds As : ℝ) (hLs : 0 < Ls) (hes : 0 < es) (hsg : 0 < sg) (hph : 0 < ph)
    (hUs : 0 < Us) (hDs : 0 < Ds) (hAs : 0 < As) :
    (-As) * deriv (fun Us ↦ sg / 2 - es * (ph + Us - Ds) / Ls) Us = es * As / Ls := by
  have hder : HasDerivAt (fun Us ↦ sg / 2 - es * (ph + Us - Ds) / Ls) _ Us :=
    (((((hasDerivAt_id' _).const_add ph).sub_const Ds).const_mul es).div_const Ls).const_sub (sg / 2)
  rw [hder.deriv]
  ring

/-- With the inferred barrier phi_i = asy/bsy and polarisation charge sgi = 2·Ls/(es·As²·bsy), the critical thickness Lci = 2·es·phi_i/sgi equals es²·As²·asy/Ls, which does not contain the slope bsy. -/
theorem critical_thickness_from_intercept (Ls es As asy bsy phi_i sgi Lci : ℝ) (hLs : 0 < Ls) (hes : 0 < es) (hAs : 0 < As)
    (hasy : 0 < asy) (hbsy : 0 < bsy) (ephi_i : phi_i = asy / bsy)
    (esgi : sgi = 2 * Ls / (es * As ^ 2 * bsy)) (eLci : Lci = 2 * es * phi_i / sgi) :
    Lci = es ^ 2 * As ^ 2 * asy / Ls := by
  subst eLci esgi ephi_i
  field_simp

/-- The inferred band-edge rise Dsy = (Ls/es)·(nq − sgi·(1 − es·As·√asy/Ls)) equals T1s − T2s + T3s, where T1s = Ls·nq/es, T2s = 2·Ls²/(es²·As²·bsy) and T3s = 2·Ls·√asy/(es·As·bsy). -/
theorem inferred_band_edge_rise_eq_three_terms (Ls es As asy bsy nq sgi Dsy T1s T2s T3s : ℝ) (hLs : 0 < Ls) (hes : 0 < es)
    (hAs : 0 < As) (hasy : 0 < asy) (hbsy : 0 < bsy) (hnq : 0 < nq)
    (esgi : sgi = 2 * Ls / (es * As ^ 2 * bsy))
    (eDsy : Dsy = Ls / es * (nq - sgi * (1 - es * As * √asy / Ls)))
    (eT1s : T1s = Ls * nq / es) (eT2s : T2s = 2 * Ls ^ 2 / (es ^ 2 * As ^ 2 * bsy))
    (eT3s : T3s = 2 * Ls * √asy / (es * As * bsy)) :
    Dsy = T1s - T2s + T3s := by
  subst eT3s eT2s eT1s eDsy esgi
  field_simp
  ring

/-- The gate area As times the derivative of the inferred polarisation charge sgi with respect to As, divided by sgi, is −2. That is, d ln sgi / d ln As = −2 at fixed Ls, es and bsy. -/
theorem polarisation_charge_area_exponent_eq_neg_two (Ls es As bsy sgi : ℝ) (hLs : 0 < Ls) (hes : 0 < es) (hAs : 0 < As) (hbsy : 0 < bsy)
    (esgi : sgi = 2 * Ls / (es * As ^ 2 * bsy)) :
    As * deriv (fun As ↦ 2 * Ls / (es * As ^ 2 * bsy)) As / sgi = -2 := by
  subst esgi
  have hder : HasDerivAt (fun As ↦ 2 * Ls / (es * As ^ 2 * bsy)) _ As :=
    (hasDerivAt_const _ (2 * Ls)).fun_div ((((hasDerivAt_id' _).fun_pow 2).const_mul es).mul_const bsy) (by positivity)
  rw [hder.deriv]
  field_simp
  ring

/-- The thickness Ls times the derivative of Ls/Lci with respect to Ls, divided by Ls/Lci, is 2, with the dependence of the inferred Lci on Ls included. That is, d ln(Ls/Lci) / d ln Ls = 2 at fixed es, As, asy and bsy. -/
theorem thickness_ratio_thickness_exponent_eq_two (Ls es As asy bsy phi_i sgi Lci : ℝ) (hLs : 0 < Ls) (hes : 0 < es) (hAs : 0 < As)
    (hasy : 0 < asy) (hbsy : 0 < bsy) (ephi_i : phi_i = asy / bsy)
    (esgi : sgi = 2 * Ls / (es * As ^ 2 * bsy)) (eLci : Lci = 2 * es * phi_i / sgi) :
    Ls * deriv (fun Ls ↦ Ls / (2 * es * (asy / bsy) / (2 * Ls / (es * As ^ 2 * bsy)))) Ls / (Ls / Lci) = 2 := by
  subst eLci esgi ephi_i
  have hder : HasDerivAt (fun Ls ↦ Ls / (2 * es * (asy / bsy) / (2 * Ls / (es * As ^ 2 * bsy)))) _ Ls :=
    (hasDerivAt_id' _).fun_div ((hasDerivAt_const _ (2 * es * (asy / bsy))).fun_div (((hasDerivAt_id' _).const_mul 2).div_const (es * As ^ 2 * bsy)) (by positivity)) (by positivity)
  rw [hder.deriv]
  field_simp
  ring

/-- The intercept asy times the partial derivative of the inferred band-edge rise with respect to asy equals T3s/2. -/
theorem band_edge_rise_sensitivity_to_intercept (Ls es As asy bsy nq T3s : ℝ) (hLs : 0 < Ls) (hes : 0 < es) (hAs : 0 < As)
    (hasy : 0 < asy) (hbsy : 0 < bsy) (hnq : 0 < nq)
    (eT3s : T3s = 2 * Ls * √asy / (es * As * bsy)) :
    asy * deriv (fun asy ↦ Ls / es * (nq - 2 * Ls / (es * As ^ 2 * bsy) * (1 - es * As * √asy / Ls))) asy = T3s / 2 := by
  subst eT3s
  have hder : HasDerivAt (fun asy ↦ Ls / es * (nq - 2 * Ls / (es * As ^ 2 * bsy) * (1 - es * As * √asy / Ls))) _ asy :=
    (((((((hasDerivAt_id' _).sqrt (by positivity)).const_mul (es * As)).div_const Ls).const_sub 1).const_mul (2 * Ls / (es * As ^ 2 * bsy))).const_sub nq).const_mul (Ls / es)
  rw [hder.deriv]
  grind

/-- The slope bsy times the partial derivative of the inferred band-edge rise with respect to bsy equals T2s − T3s. -/
theorem band_edge_rise_sensitivity_to_slope (Ls es As asy bsy nq T2s T3s : ℝ) (hLs : 0 < Ls) (hes : 0 < es) (hAs : 0 < As)
    (hasy : 0 < asy) (hbsy : 0 < bsy) (hnq : 0 < nq)
    (eT2s : T2s = 2 * Ls ^ 2 / (es ^ 2 * As ^ 2 * bsy))
    (eT3s : T3s = 2 * Ls * √asy / (es * As * bsy)) :
    bsy * deriv (fun bsy ↦ Ls / es * (nq - 2 * Ls / (es * As ^ 2 * bsy) * (1 - es * As * √asy / Ls))) bsy = T2s - T3s := by
  subst eT3s eT2s
  have hder : HasDerivAt (fun bsy ↦ Ls / es * (nq - 2 * Ls / (es * As ^ 2 * bsy) * (1 - es * As * √asy / Ls))) _ bsy :=
    ((((hasDerivAt_const _ (2 * Ls)).fun_div ((hasDerivAt_id' _).const_mul (es * As ^ 2)) (by positivity)).mul_const (1 - es * As * √asy / Ls)).const_sub nq).const_mul (Ls / es)
  rw [hder.deriv]
  field_simp
  ring

end SurfaceDepletionOfAPolarisationDoped
